import Mathlib

/-!
# Capture of a Reactive Species at the Faces of a Wafer Gap

A dilute species of number density n diffuses with constant diffusivity Dv through gas at rest between two wafer faces. The coordinate z runs across the gap, with faces at z = ±av, so av is half the gap width. Each face captures J = kv·n molecules per unit area and time, where kv is the capture velocity and n is taken at the face.

Molecules have mean speed vv and stick with probability gv. For a Maxwellian drifting toward the face, to first order in the drift velocity J/n, the incident flux is n·vv/4 + J/2. The sticking balance is therefore J = gv·(n·vv/4 + J/2).

When the species is produced in the gap at a uniform rate Sv per unit volume, without gas-phase loss, the steady density profile independent of position along the gap is n(z) = Sv·((av² − z²)/(2·Dv) + av/kv).
-/

open Real

namespace CaptureOfAReactiveSpeciesAt

/-- For positive gv and vv with 4 − 2·gv ≠ 0, the capture velocity k = gv·vv/(4 − 2·gv) satisfies the sticking balance per unit density, gv·(vv/4 + k/2) = k. -/
theorem capture_velocity_satisfies_sticking_balance (gv vv : ℝ) (hgv : 0 < gv) (hvv : 0 < vv) (hne : 4 - 2 * gv ≠ 0) :
    gv * (vv / 4 + gv * vv / (4 - 2 * gv) / 2) = gv * vv / (4 - 2 * gv) := by
  grind

/-- For positive Dv, kv, av and Sv, the profile n(z) = Sv·((av² − z²)/(2·Dv) + av/kv) satisfies the capture condition at the face z = av: the diffusive flux −Dv·dn/dz there equals kv·n(av). -/
theorem uniform_source_profile_flux_equals_capture_rate_at_face (Dv kv av Sv : ℝ) (hDv : 0 < Dv) (hkv : 0 < kv) (hav : 0 < av) (hSv : 0 < Sv) :
    (-Dv) * deriv (fun z ↦ Sv * ((av ^ 2 - z ^ 2) / (2 * Dv) + av / kv)) av = kv * (Sv * ((av ^ 2 - av ^ 2) / (2 * Dv) + av / kv)) := by
  have hder : HasDerivAt (fun z ↦ Sv * ((av ^ 2 - z ^ 2) / (2 * Dv) + av / kv)) _ av :=
    (((((hasDerivAt_id' _).fun_pow 2).const_sub (av ^ 2)).div_const (2 * Dv)).add_const (av / kv)).const_mul Sv
  rw [hder.deriv]
  field_simp
  ring

end CaptureOfAReactiveSpeciesAt
